import Mathlib

/-!
# Onset of convection in a conducting melt under a vertical magnetic field

A horizontally unbounded layer of conducting melt, heated from below, lies in a uniform vertical magnetic field B. Its walls are stress-free, impermeable, electrically insulating and held at fixed temperatures. The Boussinesq approximation applies, the field induced by the flow is neglected, and disturbances are infinitesimal.

The premise is the threshold Rayleigh number for steady onset at a given horizontal wavenumber, (π² + x)((π² + x)² + π²q)/x. Here x is the square of the wavenumber, made dimensionless with the layer thickness H, and q is the squared Hartmann number σB²H²/(ρν), with electrical conductivity σ, density ρ and kinematic viscosity ν. The symbol qc is the value of q at which the derivative of the threshold with respect to x, at fixed q, vanishes at the given x.
-/

open Real

namespace OnsetOfConvectionInAConducting

/-- The derivative of the threshold Rayleigh number with respect to the squared wavenumber x, multiplied by x², equals 2x³ + 3π²x² − π⁶ − π⁴q. -/
theorem sq_mul_deriv_threshold_rayleigh_eq_cubic (x q : ℝ) (hx : 0 < x) (hq : 0 < q) :
    x ^ 2 * deriv (fun x ↦ (π ^ 2 + x) * ((π ^ 2 + x) ^ 2 + π ^ 2 * q) / x) x = 2 * x ^ 3 + 3 * π ^ 2 * x ^ 2 - π ^ 6 - π ^ 4 * q := by
  have hder : HasDerivAt (fun x ↦ (π ^ 2 + x) * ((π ^ 2 + x) ^ 2 + π ^ 2 * q) / x) _ x :=
    (((hasDerivAt_id' _).const_add (π ^ 2)).fun_mul ((((hasDerivAt_id' _).const_add (π ^ 2)).fun_pow 2).add_const (π ^ 2 * q))).fun_div (hasDerivAt_id' _) (by positivity)
  rw [hder.deriv]
  field_simp
  ring

/-- When the squared Hartmann number has the value qc that makes the threshold stationary at x, the threshold Rayleigh number there equals π²qc + 3(π² + x)². -/
theorem threshold_rayleigh_at_stationary_wavenumber (x qc : ℝ) (hx : 0 < x) (eqc : qc = (2 * x ^ 3 + 3 * π ^ 2 * x ^ 2 - π ^ 6) / π ^ 4) :
    (π ^ 2 + x) * ((π ^ 2 + x) ^ 2 + π ^ 2 * qc) / x = π ^ 2 * qc + 3 * (π ^ 2 + x) ^ 2 := by
  subst eqc
  field_simp
  ring

end OnsetOfConvectionInAConducting
